import Mathlib

/-!
# Current sharing between two parallel SiC MOSFET dies with thermal feedback

Two fully-on SiC MOSFET dies, modelled as temperature-dependent resistors, share a constant total current in parallel on one substrate. A die's power divided by the total current squared is w·z²/(w + z)² for own resistance w and neighbour's resistance z, or z·v²/(z + v)² for own resistance z and neighbour's resistance v.

For small departures from the matched operating point, ca is the temperature coefficient d ln r/dT of the resistance r, taken positive, pw the matched power per die, th the self minus the mutual thermal resistance, and cc the heat capacity per die. At equal temperature the resistances of dies 1 and 2 are in the ratio (1 − dl) : (1 + dl). Dt is the temperature of die 1 minus that of die 2 at time t, given as an explicit exponential for dies starting at equal temperature.
-/

open Real

namespace CurrentSharingBetweenTwoParallelSic

/-- At fixed total current and equal resistances, the logarithmic sensitivity of a die's power to its own resistance is zero. -/
theorem die_power_stationary_in_own_resistance (z : ℝ) (hz : 0 < z) :
    z * deriv (fun w ↦ log (w * z ^ 2 / (w + z) ^ 2)) z = 0 := by
  have hder : HasDerivAt (fun w ↦ log (w * z ^ 2 / (w + z) ^ 2)) _ z :=
    (((hasDerivAt_id' _).mul_const (z ^ 2)).fun_div (((hasDerivAt_id' _).add_const z).fun_pow 2) (by positivity)).log (by positivity)
  rw [hder.deriv]
  ring

/-- At fixed total current and equal resistances, the logarithmic sensitivity of a die's power to its neighbour's resistance is one. -/
theorem die_power_proportional_to_neighbour_resistance_to_first_order (z : ℝ) (hz : 0 < z) :
    z * deriv (fun v ↦ log (z * v ^ 2 / (z + v) ^ 2)) z = 1 := by
  have hder : HasDerivAt (fun v ↦ log (z * v ^ 2 / (z + v) ^ 2)) _ z :=
    ((((hasDerivAt_id' _).fun_pow 2).const_mul z).fun_div (((hasDerivAt_id' _).const_add z).fun_pow 2) (by positivity)).log (by positivity)
  rw [hder.deriv]
  field_simp
  ring

/-- The given exponential course of the temperature difference satisfies the linearised heat balance, with the resistance mismatch as the driving term and a restoring term proportional to the difference. -/
theorem temperature_difference_satisfies_heat_balance (ca pw th dl cc t Dt : ℝ) (hca : 0 < ca) (hpw : 0 < pw) (hth : 0 < th) (hdl : 0 < dl)
    (hcc : 0 < cc) (ht : 0 < t)
    (eDt : Dt = 2 * pw * th * dl / (1 + ca * pw * th) * (1 - exp ((-(1 + ca * pw * th)) * t / (cc * th)))) :
    cc * deriv (fun t ↦ 2 * pw * th * dl / (1 + ca * pw * th) * (1 - exp ((-(1 + ca * pw * th)) * t / (cc * th)))) t = 2 * pw * dl - (1 + ca * pw * th) * Dt / th := by
  subst eDt
  have hder : HasDerivAt (fun t ↦ 2 * pw * th * dl / (1 + ca * pw * th) * (1 - exp ((-(1 + ca * pw * th)) * t / (cc * th)))) _ t :=
    ((((hasDerivAt_id' _).const_mul (-(1 + ca * pw * th))).div_const (cc * th)).exp.const_sub 1).const_mul (2 * pw * th * dl / (1 + ca * pw * th))
  rw [hder.deriv]
  field_simp
  ring

/-- With the given temperature difference, the first-order fractional current imbalance dl − ca·Dt/2 equals dl/(1 + g) · (1 + g·exp(−(1 + g)·t/(cc·th))), where g = ca·pw·th. -/
theorem current_imbalance_over_time (ca pw th dl cc t Dt : ℝ) (hca : 0 < ca) (hpw : 0 < pw) (hth : 0 < th) (hdl : 0 < dl)
    (hcc : 0 < cc) (ht : 0 < t)
    (eDt : Dt = 2 * pw * th * dl / (1 + ca * pw * th) * (1 - exp ((-(1 + ca * pw * th)) * t / (cc * th)))) :
    dl - ca * Dt / 2 = dl / (1 + ca * pw * th) * (1 + ca * pw * th * exp ((-(1 + ca * pw * th)) * t / (cc * th))) := by
  subst eDt
  field_simp
  ring

end CurrentSharingBetweenTwoParallelSic
